import Mathlib

/-!
# Stresses around a misfitting spherical particle

An oversized spherical particle sits in a hole in a matrix. Both materials are isotropic and linearly elastic, and strains are small.

The stress theorems concern a matrix shell of finite thickness around the particle. At distance r from the centre, the radial displacement is u = A·r + B/r², with positive constants A and B. Kx is the bulk modulus, Gx the shear modulus, lam = Kx − 2Gx/3 the first Lamé parameter and dil = du/dr + 2u/r the relative volume change. Hooke's law gives the radial stress sr and the tangential stress st, positive in tension.

The pressure theorem concerns an infinite matrix. E1 and n1 are Young's modulus and Poisson's ratio of the particle, E2 and n2 those of the matrix. The misfit strain ms is the relative excess of the particle's free radius over the hole's. The contact pressure, positive in compression, is taken as pf = ms/[(1 − 2n1)/E1 + (1 + n2)/(2E2)], where the two terms are the compliances of particle and matrix.
-/

open Real

namespace StressesAroundAMisfittingSphericalParticle

/-- For the displacement A·r + B/r², Hooke's law gives the radial stress 3·Kx·A − 4·Gx·B/r³. -/
theorem radial_stress_from_displacement (r A B Kx Gx u dil lam sr : ℝ) (hr : 0 < r) (hA : 0 < A) (hB : 0 < B) (hKx : 0 < Kx)
    (hGx : 0 < Gx) (eu : u = A * r + B / r ^ 2)
    (edil : dil = deriv (fun r ↦ A * r + B / r ^ 2) r + 2 * u / r)
    (elam : lam = Kx - 2 * Gx / 3)
    (esr : sr = lam * dil + 2 * Gx * deriv (fun r ↦ A * r + B / r ^ 2) r) :
    sr = 3 * Kx * A - 4 * Gx * B / r ^ 3 := by
  subst esr elam edil eu
  have hder : HasDerivAt (fun r ↦ A * r + B / r ^ 2) _ r :=
    ((hasDerivAt_id' _).const_mul A).fun_add ((hasDerivAt_const _ B).fun_div ((hasDerivAt_id' _).fun_pow 2) (by positivity))
  rw [hder.deriv]
  field_simp
  ring

/-- For the displacement A·r + B/r², Hooke's law gives the tangential stress 3·Kx·A + 2·Gx·B/r³. -/
theorem tangential_stress_from_displacement (r A B Kx Gx u dil lam st : ℝ) (hr : 0 < r) (hA : 0 < A) (hB : 0 < B) (hKx : 0 < Kx)
    (hGx : 0 < Gx) (eu : u = A * r + B / r ^ 2)
    (edil : dil = deriv (fun r ↦ A * r + B / r ^ 2) r + 2 * u / r)
    (elam : lam = Kx - 2 * Gx / 3) (est : st = lam * dil + 2 * Gx * u / r) :
    st = 3 * Kx * A + 2 * Gx * B / r ^ 3 := by
  subst est elam edil eu
  have hder : HasDerivAt (fun r ↦ A * r + B / r ^ 2) _ r :=
    ((hasDerivAt_id' _).const_mul A).fun_add ((hasDerivAt_const _ B).fun_div ((hasDerivAt_id' _).fun_pow 2) (by positivity))
  rw [hder.deriv]
  field_simp
  ring

/-- At fixed misfit strain, Poisson's ratios and particle modulus, the relative change of the contact pressure per relative change of the matrix's Young's modulus equals the matrix's share of the total compliance. -/
theorem pressure_sensitivity_to_matrix_modulus_eq_compliance_share (E1 E2 n1 n2 ms pf : ℝ) (hE1 : 0 < E1) (hE2 : 0 < E2) (hn1 : 0 < n1) (hn2 : 0 < n2)
    (hms : 0 < ms) (hne : (1 - 2 * n1) / E1 + (1 + n2) / (2 * E2) ≠ 0) (hne1 : pf ≠ 0)
    (epf : pf = ms / ((1 - 2 * n1) / E1 + (1 + n2) / (2 * E2))) :
    E2 * deriv (fun E2 ↦ ms / ((1 - 2 * n1) / E1 + (1 + n2) / (2 * E2))) E2 / pf = (1 + n2) / (2 * E2) / ((1 - 2 * n1) / E1 + (1 + n2) / (2 * E2)) := by
  subst epf
  have hder : HasDerivAt (fun E2 ↦ ms / ((1 - 2 * n1) / E1 + (1 + n2) / (2 * E2))) _ E2 :=
    (hasDerivAt_const _ ms).fun_div (((hasDerivAt_const _ (1 + n2)).fun_div ((hasDerivAt_id' _).const_mul 2) (by positivity)).const_add ((1 - 2 * n1) / E1)) hne
  rw [hder.deriv]
  field_simp
  ring

end StressesAroundAMisfittingSphericalParticle
